import Mathlib

/-!
# Patterson superposition for four atoms: transforms of shifted products

A unit cell holds four point atoms at r₁,…,r₄ with positive scattering weights Z1,…,Z4 (Z when equal); sig is the sum of their squares. Scattering is kinematic, and sums of three positions agree modulo the lattice only if they contain the same atoms. With Patterson function P, u = r₂ − r₁ and v = r₃ − r₁, G₂(h) is the Fourier transform of P(r)P(r−u), and G₃(h) that of P(r)P(r−u)P(r−v). Their closed forms are taken as given. For integer index vectors h and k, a1,…,a4 stand for exp(2πi h·rⱼ) and z1,…,z4 for exp(2πi k·rⱼ). The structure factor is F(h) = Σ Zⱼaⱼ, and gk is G₂(h−k)·z1·z2·z3·z4 written as a polynomial in z1,…,z4. The theorems are algebraic identities in which positive real variables replace these phase factors, with complex conjugation written as the reciprocal.
-/

open Real

namespace PattersonSuperpositionForFourAtomsTransforms

/-- For four atoms, the closed form of G₂ with each aⱼ replaced by aⱼ/zⱼ, which corresponds to changing h to h − k, equals the polynomial gk after multiplication by z1·z2·z3·z4. -/
theorem shifted_pair_product_transform_as_polynomial (z1 z2 z3 z4 a1 a2 a3 a4 Z1 Z2 Z3 Z4 sig gk : ℝ) (hz1 : 0 < z1) (hz2 : 0 < z2)
    (hz3 : 0 < z3) (hz4 : 0 < z4) (ha1 : 0 < a1) (ha2 : 0 < a2) (ha3 : 0 < a3) (ha4 : 0 < a4)
    (hZ1 : 0 < Z1) (hZ2 : 0 < Z2) (hZ3 : 0 < Z3) (hZ4 : 0 < Z4)
    (esig : sig = Z1 ^ 2 + Z2 ^ 2 + Z3 ^ 2 + Z4 ^ 2)
    (egk : gk = Z1 * Z2 * (sig * (z1 * z2 * z3 * z4 + a2 / a1 * z1 ^ 2 * z3 * z4) + Z3 ^ 2 * (a3 / a1 * z1 ^ 2 * z2 * z4 + a2 / a3 * z1 * z3 ^ 2 * z4) + Z4 ^ 2 * (a4 / a1 * z1 ^ 2 * z2 * z3 + a2 / a4 * z1 * z3 * z4 ^ 2))) :
    Z1 * Z2 * ((Z1 ^ 2 + Z2 ^ 2 + Z3 ^ 2 + Z4 ^ 2) * (1 + a2 / z2 / (a1 / z1)) + Z3 ^ 2 * (a3 / z3 / (a1 / z1) + a2 / z2 / (a3 / z3)) + Z4 ^ 2 * (a4 / z4 / (a1 / z1) + a2 / z2 / (a4 / z4))) * z1 * z2 * z3 * z4 = gk := by
  subst egk esig
  field_simp

/-- For four atoms of equal weight Z, the closed form of G₃ divided by Z⁵, minus 3Z(1 + a2/a1 + a3/a1), equals Z(a1 + a2 + a3 + a4)/a1, the expression for the structure factor with atom 1 at the origin. -/
theorem structure_factor_from_triple_product_transform_equal_weights (a1 a2 a3 a4 Z : ℝ) (ha1 : 0 < a1) (ha2 : 0 < a2) (ha3 : 0 < a3) (ha4 : 0 < a4)
    (hZ : 0 < Z) :
    Z * Z * Z / a1 * ((Z ^ 2 + Z ^ 2 + Z ^ 2 + Z ^ 2) * (Z * a1 + Z * a2 + Z * a3) + Z ^ 3 * a4) / Z ^ 5 - 3 * Z * (1 + a2 / a1 + a3 / a1) = Z * (a1 + a2 + a3 + a4) / a1 := by
  field_simp
  ring

end PattersonSuperpositionForFourAtomsTransforms
